import Mathlib

/-!
# Phase error of a critically damped phase-locked loop after a charge strike

A charge qq is placed instantaneously on the loop-filter capacitor cc of a locked, critically damped, second-order type-II phase-locked loop. The oscillator's angular frequency is linear in the control voltage, with slope gg, and the reference is undisturbed. At time tt after the strike the phase error, oscillator minus reference, is (gg·qq/cc)·tt·exp(−w·tt), where w is the natural angular frequency.

Two readings, p1 at time ta and p2 at time tb after the strike, determine this curve. WW = ln(p1·tb/(p2·ta))/(tb − ta) is the natural angular frequency inferred from them, 1/WW the inferred peak time, and ln(p1/ta) + WW·ta the logarithm of the inferred initial slope. The logarithm of the inferred peak phase error is that of the initial slope minus 1 minus ln WW. dl is a common shift added to both times.
-/

open Real

namespace PhaseErrorOfACriticallyDamped

/-- At the instant of the strike, the phase error of the critically damped loop has the time derivative gg·qq/cc. -/
theorem initial_slope_of_phase_error (w gg qq cc : ℝ) (hw : 0 < w) (hgg : 0 < gg) (hqq : 0 < qq) (hcc : 0 < cc) :
    deriv (fun tt ↦ gg * qq / cc * tt * exp ((-w) * tt)) 0 = gg * qq / cc := by
  have hder : HasDerivAt (fun tt ↦ gg * qq / cc * tt * exp ((-w) * tt)) _ 0 :=
    ((hasDerivAt_id' _).const_mul (gg * qq / cc)).fun_mul ((hasDerivAt_id' _).const_mul (-w)).exp
  rw [hder.deriv]
  norm_num

/-- The logarithm of the inferred initial slope changes at the rate tb/(tb − ta) per relative change of the first phase reading. -/
theorem log_initial_slope_sensitivity_to_first_reading (ta tb p1 p2 : ℝ) (hta : 0 < ta) (htb : 0 < tb) (hp1 : 0 < p1) (hp2 : 0 < p2)
    (hne : tb - ta ≠ 0) :
    p1 * deriv (fun p1 ↦ log (p1 / ta) + log (p1 * tb / (p2 * ta)) / (tb - ta) * ta) p1 = tb / (tb - ta) := by
  have hder : HasDerivAt (fun p1 ↦ log (p1 / ta) + log (p1 * tb / (p2 * ta)) / (tb - ta) * ta) _ p1 :=
    (((hasDerivAt_id' _).div_const ta).log (by positivity)).fun_add ((((((hasDerivAt_id' _).mul_const tb).div_const (p2 * ta)).log (by positivity)).div_const (tb - ta)).mul_const ta)
  rw [hder.deriv]
  field_simp
  ring

/-- The logarithm of the inferred initial slope changes at the rate −ta/(tb − ta) per relative change of the second phase reading. -/
theorem log_initial_slope_sensitivity_to_second_reading (ta tb p1 p2 : ℝ) (hta : 0 < ta) (htb : 0 < tb) (hp1 : 0 < p1) (hp2 : 0 < p2)
    (hne : tb - ta ≠ 0) :
    p2 * deriv (fun p2 ↦ log (p1 / ta) + log (p1 * tb / (p2 * ta)) / (tb - ta) * ta) p2 = (-ta) / (tb - ta) := by
  have hder : HasDerivAt (fun p2 ↦ log (p1 / ta) + log (p1 * tb / (p2 * ta)) / (tb - ta) * ta) _ p2 :=
    (((((hasDerivAt_const _ (p1 * tb)).fun_div ((hasDerivAt_id' _).mul_const ta) (by positivity)).log (by positivity)).div_const (tb - ta)).mul_const ta).const_add (log (p1 / ta))
  rw [hder.deriv]
  field_simp
  ring

/-- The logarithm of the inferred peak phase error changes per relative change of the first phase reading at the rate (tb − 1/WW)/(tb − ta), which is the weight of the first reading in linear interpolation to the inferred peak time. -/
theorem log_peak_sensitivity_to_first_reading (ta tb p1 p2 WW : ℝ) (hta : 0 < ta) (htb : 0 < tb) (hp1 : 0 < p1) (hp2 : 0 < p2)
    (hne : tb - ta ≠ 0) (hne1 : WW ≠ 0) (eWW : WW = log (p1 * tb / (p2 * ta)) / (tb - ta)) :
    p1 * deriv (fun p1 ↦ log (p1 / ta) + log (p1 * tb / (p2 * ta)) / (tb - ta) * ta - 1 - log (log (p1 * tb / (p2 * ta)) / (tb - ta))) p1 = (tb - 1 / WW) / (tb - ta) := by
  subst eWW
  have hder : HasDerivAt (fun p1 ↦ log (p1 / ta) + log (p1 * tb / (p2 * ta)) / (tb - ta) * ta - 1 - log (log (p1 * tb / (p2 * ta)) / (tb - ta))) _ p1 :=
    (((((hasDerivAt_id' _).div_const ta).log (by positivity)).fun_add ((((((hasDerivAt_id' _).mul_const tb).div_const (p2 * ta)).log (by positivity)).div_const (tb - ta)).mul_const ta)).sub_const 1).fun_sub ((((((hasDerivAt_id' _).mul_const tb).div_const (p2 * ta)).log (by positivity)).div_const (tb - ta)).log (by positivity))
  rw [hder.deriv]
  field_simp
  ring

/-- The logarithm of the inferred peak phase error changes per relative change of the second phase reading at the rate (1/WW − ta)/(tb − ta), which is the weight of the second reading in linear interpolation to the inferred peak time. -/
theorem log_peak_sensitivity_to_second_reading (ta tb p1 p2 WW : ℝ) (hta : 0 < ta) (htb : 0 < tb) (hp1 : 0 < p1) (hp2 : 0 < p2)
    (hne : tb - ta ≠ 0) (hne1 : WW ≠ 0) (eWW : WW = log (p1 * tb / (p2 * ta)) / (tb - ta)) :
    p2 * deriv (fun p2 ↦ log (p1 / ta) + log (p1 * tb / (p2 * ta)) / (tb - ta) * ta - 1 - log (log (p1 * tb / (p2 * ta)) / (tb - ta))) p2 = (1 / WW - ta) / (tb - ta) := by
  subst eWW
  have hder : HasDerivAt (fun p2 ↦ log (p1 / ta) + log (p1 * tb / (p2 * ta)) / (tb - ta) * ta - 1 - log (log (p1 * tb / (p2 * ta)) / (tb - ta))) _ p2 :=
    (((((((hasDerivAt_const _ (p1 * tb)).fun_div ((hasDerivAt_id' _).mul_const ta) (by positivity)).log (by positivity)).div_const (tb - ta)).mul_const ta).const_add (log (p1 / ta))).sub_const 1).fun_sub (((((hasDerivAt_const _ (p1 * tb)).fun_div ((hasDerivAt_id' _).mul_const ta) (by positivity)).log (by positivity)).div_const (tb - ta)).log (by positivity))
  rw [hder.deriv]
  field_simp
  ring

/-- The derivative of the inferred natural angular frequency with respect to a common shift of both reading times, taken at zero shift, is −1/(ta·tb). -/
theorem natural_frequency_sensitivity_to_time_shift (ta tb p1 p2 : ℝ) (hta : 0 < ta) (htb : 0 < tb) (hp1 : 0 < p1) (hp2 : 0 < p2)
    (hne : tb - ta ≠ 0) (hne1 : p2 * (ta + 0) ≠ 0) :
    deriv (fun dl ↦ log (p1 * (tb + dl) / (p2 * (ta + dl))) / (tb - ta)) 0 = (-1) / (ta * tb) := by
  have hder : HasDerivAt (fun dl ↦ log (p1 * (tb + dl) / (p2 * (ta + dl))) / (tb - ta)) _ 0 :=
    (((((hasDerivAt_id' _).const_add tb).const_mul p1).fun_div (((hasDerivAt_id' _).const_add ta).const_mul p2) (by positivity)).log (by positivity)).div_const (tb - ta)
  rw [hder.deriv]
  field_simp
  ring

/-- The derivative of the logarithm of the inferred initial slope with respect to a common shift of both reading times, taken at zero shift, is WW − 1/ta − 1/tb. -/
theorem log_initial_slope_sensitivity_to_time_shift (ta tb p1 p2 WW : ℝ) (hta : 0 < ta) (htb : 0 < tb) (hp1 : 0 < p1) (hp2 : 0 < p2)
    (hne : tb - ta ≠ 0) (hne1 : ta + 0 ≠ 0) (hne2 : p2 * (ta + 0) ≠ 0)
    (eWW : WW = log (p1 * tb / (p2 * ta)) / (tb - ta)) :
    deriv (fun dl ↦ log (p1 / (ta + dl)) + log (p1 * (tb + dl) / (p2 * (ta + dl))) / (tb - ta) * (ta + dl)) 0 = WW - 1 / ta - 1 / tb := by
  subst eWW
  have hder : HasDerivAt (fun dl ↦ log (p1 / (ta + dl)) + log (p1 * (tb + dl) / (p2 * (ta + dl))) / (tb - ta) * (ta + dl)) _ 0 :=
    (((hasDerivAt_const _ p1).fun_div ((hasDerivAt_id' _).const_add ta) (by positivity)).log (by positivity)).fun_add (((((((hasDerivAt_id' _).const_add tb).const_mul p1).fun_div (((hasDerivAt_id' _).const_add ta).const_mul p2) (by positivity)).log (by positivity)).div_const (tb - ta)).fun_mul ((hasDerivAt_id' _).const_add ta))
  rw [hder.deriv]
  field_simp
  ring

end PhaseErrorOfACriticallyDamped
